import Mathlib

/-!
# Centrifugal distortion: the second-order vibrational sum and the antisymmetric stretch of H₂O

Rotation couples linearly to a molecule's harmonic normal coordinates. In second-order perturbation theory, neglecting rotational energy differences, a mode has angular frequency ww and quantum number vq.

Model H₂O lies in the xy plane, with bond length rr, half bond angle ph, hydrogen mass ma, oxygen mass M and kk = M/(M + 2·ma). Relative to the centre of mass, the hydrogens sit at (±rr·sin ph, kk·rr·cos ph) and the oxygen at (0, −(1 − kk)·rr·cos ph). The equilibrium moments of inertia are sIx, sIy, sIz. An antisymmetric distortion displaces the hydrogens by (kk·su, ±sw) and the oxygen by (−(1 − kk)·su, 0). The amplitudes are assumed to be su = dd·sin ph/N and sw = kk·dd·cos ph/N, with N = √2·(sin² ph + kk·cos² ph). Here dd > 0 is the antisymmetric stretching coordinate (Δr₁ − Δr₂)/√2, where Δr₁, Δr₂ are the bond length changes.
-/

open Real

namespace CentrifugalDistortionTheSecondOrderVibrational

/-- The squared matrix elements of the normal coordinate to the levels vq + 1 and vq − 1, each divided by its energy denominator (ħ cancels), add up to −1/(2·ww²), whatever the value of vq. -/
theorem second_order_vibrational_sum_independent_of_quantum_number (ww vq : ℝ) (hww : 0 < ww) (hne : -ww ≠ 0) :
    (vq + 1) / (2 * ww) / (-ww) + vq / (2 * ww) / ww = (-1) / (2 * ww ^ 2) := by
  ring

/-- With the given amplitudes su and sw, the first-order expression √2·(sin ph·su + cos ph·sw) for the antisymmetric stretching coordinate equals dd. -/
theorem amplitudes_reproduce_antisymmetric_stretch (dd ph kk su sw : ℝ) (hdd : 0 < dd) (hph : 0 < ph) (hkk : 0 < kk)
    (hne : √2 * ((sin ph) ^ 2 + kk * (cos ph) ^ 2) ≠ 0)
    (esu : su = sin ph * dd / (√2 * ((sin ph) ^ 2 + kk * (cos ph) ^ 2)))
    (esw : sw = kk * cos ph * dd / (√2 * ((sin ph) ^ 2 + kk * (cos ph) ^ 2))) :
    √2 * (sin ph * su + cos ph * sw) = dd := by
  subst esw esu
  grind

/-- The given amplitudes satisfy the rotational Eckart condition about the z axis: the term from the hydrogens' y displacements equals the sum of the terms from the x displacements of the hydrogens and the oxygen, with M·(1 − kk) written as 2·ma·kk. -/
theorem amplitudes_satisfy_rotational_eckart_condition (rr ma dd ph kk su sw : ℝ) (hrr : 0 < rr) (hma : 0 < ma) (hdd : 0 < dd) (hph : 0 < ph)
    (hkk : 0 < kk) (hne : √2 * ((sin ph) ^ 2 + kk * (cos ph) ^ 2) ≠ 0)
    (esu : su = sin ph * dd / (√2 * ((sin ph) ^ 2 + kk * (cos ph) ^ 2)))
    (esw : sw = kk * cos ph * dd / (√2 * ((sin ph) ^ 2 + kk * (cos ph) ^ 2))) :
    2 * ma * rr * sin ph * sw = 2 * ma * kk ^ 2 * rr * cos ph * su + 2 * ma * kk * (1 - kk) * rr * cos ph * su := by
  subst esw esu
  ring

/-- With the given amplitudes and the moments sIx = 2·ma·kk·rr²·cos² ph, sIy = 2·ma·rr²·sin² ph and sIz = sIx + sIy, the first-order change −2·ma·rr·(sin ph·sw + kk·cos ph·su) of the inertia tensor element I_xy equals −√2·sIx·sIy·dd/(sIz·rr·sin ph·cos ph), provided the denominator is nonzero. -/
theorem off_diagonal_inertia_change_in_antisymmetric_stretch (rr ma dd ph kk sIx sIy sIz su sw : ℝ) (hrr : 0 < rr) (hma : 0 < ma) (hdd : 0 < dd)
    (hph : 0 < ph) (hkk : 0 < kk) (hne : √2 * ((sin ph) ^ 2 + kk * (cos ph) ^ 2) ≠ 0)
    (hne1 : sIz * rr * sin ph * cos ph ≠ 0)
    (esIx : sIx = 2 * ma * kk * rr ^ 2 * (cos ph) ^ 2)
    (esIy : sIy = 2 * ma * rr ^ 2 * (sin ph) ^ 2) (esIz : sIz = sIx + sIy)
    (esu : su = sin ph * dd / (√2 * ((sin ph) ^ 2 + kk * (cos ph) ^ 2)))
    (esw : sw = kk * cos ph * dd / (√2 * ((sin ph) ^ 2 + kk * (cos ph) ^ 2))) :
    (-2) * ma * rr * (sin ph * sw + kk * cos ph * su) = (-√2) * sIx * sIy * dd / (sIz * rr * sin ph * cos ph) := by
  subst esw esu esIz esIy esIx
  field_simp
  rw [Real.sq_sqrt (by positivity)]
  ring

end CentrifugalDistortionTheSecondOrderVibrational
